import Mathlib

/-!
# Crystallisation driving force with a hyperbolic excess heat capacity

A liquid and a crystal of equal composition coexist at the melting temperature Tms, with entropy of melting Ss and enthalpy of melting Tms·Ss. Excess quantities are liquid minus crystal, per mole of atoms at fixed pressure. Ts is the temperature, and GTs = Ss·(Tms − Ts) is the Turnbull estimate of the driving force for crystallisation.

The model gives the liquid one dimensionless structural variable x, zero at melting and negative when more ordered. It assumes the excess enthalpy hx = Tms·Ss + Ks·x and excess entropy sx = Ss + (Ks/Tms)·(1 − exp(−x)), with Ks a constant molar energy. The excess free energy is Phi = hx − Ts·sx.

The relaxed liquid is taken at x = ln(Ts/Tms), with excess entropy dSs = Ss − Ks·(1/Ts − 1/Tms) and driving force Ss·(Tms − Ts) − Ks·[ln(Tms/Ts) − 1 + Ts/Tms]. Ts, Tms, Ks and Ss are positive.
-/

open Real

namespace CrystallisationDrivingForceWithAHyperbolic

/-- The excess free energy of a liquid with structure x equals the Turnbull estimate plus Ks·[x + (Ts/Tms)·(exp(−x) − 1)]. -/
theorem excess_free_energy_eq_turnbull_add_structural_term (Ts Tms Ks Ss x GTs hx sx Phi : ℝ) (hTs : 0 < Ts) (hTms : 0 < Tms) (hKs : 0 < Ks)
    (hSs : 0 < Ss) (eGTs : GTs = Ss * (Tms - Ts)) (ehx : hx = Tms * Ss + Ks * x)
    (esx : sx = Ss + Ks / Tms * (1 - exp (-x))) (ePhi : Phi = hx - Ts * sx) :
    Phi = GTs + Ks * (x + Ts / Tms * (exp (-x) - 1)) := by
  subst ePhi esx ehx eGTs
  ring

/-- The excess heat capacity of the relaxed liquid, the temperature derivative of its excess enthalpy Tms·Ss + Ks·ln(Ts/Tms), equals Ks/Ts. -/
theorem excess_heat_capacity_is_hyperbolic (Ts Tms Ks Ss : ℝ) (hTs : 0 < Ts) (hTms : 0 < Tms) (hKs : 0 < Ks) (hSs : 0 < Ss) :
    deriv (fun Ts ↦ Tms * Ss + Ks * log (Ts / Tms)) Ts = Ks / Ts := by
  have hder : HasDerivAt (fun Ts ↦ Tms * Ss + Ks * log (Ts / Tms)) _ Ts :=
    ((((hasDerivAt_id' _).div_const Tms).log (by positivity)).const_mul Ks).const_add (Tms * Ss)
  rw [hder.deriv]
  field_simp

/-- For a liquid that keeps its melting-point structure x = 0, the excess free energy equals the Turnbull estimate. -/
theorem excess_free_energy_at_melting_structure_eq_turnbull (Ts Tms Ks Ss GTs : ℝ) (hTs : 0 < Ts) (hTms : 0 < Tms) (hKs : 0 < Ks) (hSs : 0 < Ss)
    (eGTs : GTs = Ss * (Tms - Ts)) :
    Tms * Ss + Ks * 0 - Ts * (Ss + Ks / Tms * (1 - exp (-0))) = GTs := by
  subst eGTs
  simp
  ring

/-- The temperature derivative of the driving force of the relaxed liquid equals minus its excess entropy dSs. -/
theorem deriv_driving_force_eq_neg_excess_entropy (Ts Tms Ks Ss dSs : ℝ) (hTs : 0 < Ts) (hTms : 0 < Tms) (hKs : 0 < Ks) (hSs : 0 < Ss)
    (edSs : dSs = Ss - Ks * (1 / Ts - 1 / Tms)) :
    deriv (fun Ts ↦ Ss * (Tms - Ts) - Ks * (log (Tms / Ts) - 1 + Ts / Tms)) Ts = -dSs := by
  subst edSs
  have hder : HasDerivAt (fun Ts ↦ Ss * (Tms - Ts) - Ks * (log (Tms / Ts) - 1 + Ts / Tms)) _ Ts :=
    (((hasDerivAt_id' _).const_sub Tms).const_mul Ss).fun_sub ((((((hasDerivAt_const _ Tms).fun_div (hasDerivAt_id' _) (by positivity)).log (by positivity)).sub_const 1).fun_add ((hasDerivAt_id' _).div_const Tms)).const_mul Ks)
  rw [hder.deriv]
  field_simp
  ring

/-- The temperature derivative of the driving force of the relaxed liquid vanishes at the Kauzmann temperature Ks/(Ss + Ks/Tms). -/
theorem driving_force_stationary_at_kauzmann_temperature (Tms Ks Ss : ℝ) (hTms : 0 < Tms) (hKs : 0 < Ks) (hSs : 0 < Ss) :
    deriv (fun Ts ↦ Ss * (Tms - Ts) - Ks * (log (Tms / Ts) - 1 + Ts / Tms)) (Ks / (Ss + Ks / Tms)) = 0 := by
  have hder : HasDerivAt (fun Ts ↦ Ss * (Tms - Ts) - Ks * (log (Tms / Ts) - 1 + Ts / Tms)) _ (Ks / (Ss + Ks / Tms)) :=
    (((hasDerivAt_id' _).const_sub Tms).const_mul Ss).fun_sub ((((((hasDerivAt_const _ Tms).fun_div (hasDerivAt_id' _) (by positivity)).log (by positivity)).sub_const 1).fun_add ((hasDerivAt_id' _).div_const Tms)).const_mul Ks)
  rw [hder.deriv]
  field_simp
  ring

end CrystallisationDrivingForceWithAHyperbolic
